import Mathlib

/-!
# Phase separation in GaInAsP: two algebraic steps toward the spinodal

The alloy GaₓIn₁₋ₓAsᵧP₁₋ᵧ has Ga fraction x on the cation sublattice and As fraction y on the anion sublattice. Mixing on each sublattice is random and ideal; elastic and interface energies are neglected. G is the molar Gibbs energy, T the temperature and R the gas constant.

The symbols u and v are small changes in x and y. The coefficients are the second derivatives a = ∂²G/∂x² = RT/(x(1−x)), b = ∂²G/∂y² = RT/(y(1−y)) and d = ∂²G/∂x∂y. Here d equals the exchange energy μ(GaAs) + μ(InP) − μ(GaP) − μ(InAs), assumed positive, where μ denotes the molar Gibbs energy of a pure binary.

The quadratic form au² + 2duv + bv² governs the curvature of G. The spinodal is the boundary ab = d², which gives the spinodal temperature (d/R)√(x(1−x)y(1−y)).
-/

open Real

namespace PhaseSeparationInGainaspTwoAlgebraic

/-- For positive pure second derivatives a and b and positive exchange energy d, the curvature form au² + 2duv + bv² of the Gibbs energy equals a(u + dv/a)² + (b − d²/a)v² for all composition changes u and v. -/
theorem gibbs_curvature_form_completed_square (a b d u v : ℝ) (ha : 0 < a) (hb : 0 < b) (hd : 0 < d) :
    a * u ^ 2 + 2 * d * u * v + b * v ^ 2 = a * (u + d * v / a) ^ 2 + (b - d ^ 2 / a) * v ^ 2 := by
  field_simp
  ring

/-- For a positive Ga fraction x, the product x(1−x) of the Ga and In fractions equals 1/4 minus the square of the deviation of x from 1/2. -/
theorem cation_fraction_product_eq_quarter_sub_square (x : ℝ) (hx : 0 < x) :
    x * (1 - x) = 1 / 4 - (x - 1 / 2) ^ 2 := by
  ring

end PhaseSeparationInGainaspTwoAlgebraic
